import Mathlib

/-!
# Hertz Contact of a Sphere with a Film: Load and Stress Difference on the Axis

An elastic sphere is pressed into an elastic half-space, the film, without friction or adhesion. The contact radius is small compared with the sphere radius, so Hertz theory applies. Its contact radius a = π·pz·rs/(2·es) and load 2π·a²·pz/3 are taken as given, as is Huber's solution for the stresses in the film.

pz is the peak contact pressure, at the centre of the contact, and rs is the sphere radius. es is the contact modulus, whose reciprocal is the sum of (1 − Poisson ratio²)/(Young's modulus) over sphere and film. x is the depth below the centre of the contact divided by the contact radius, and v is the Poisson ratio of the film. Dx is the radial minus the axial normal stress on the symmetry axis, divided by the peak pressure, with tension positive.
-/

open Real

namespace HertzContactOfASphereWith

/-- Inserting the Hertz contact radius into the load 2π·a²·pz/3 gives the load π³·rs²·pz³/(6·es²). -/
theorem hertz_load_from_peak_pressure (pz rs es : ℝ) (hpz : 0 < pz) (hrs : 0 < rs) (hes : 0 < es) :
    2 * π * (π * pz * rs / (2 * es)) ^ 2 * pz / 3 = π ^ 3 * rs ^ 2 * pz ^ 3 / (6 * es ^ 2) := by
  ring

/-- On the symmetry axis, the radial minus the axial stress of Huber's solution, divided by the peak pressure, equals 3/(2(1 + x²)) − (1 + v)(1 − x·arctan(1/x)). -/
theorem huber_stress_difference_on_axis (x v Dx : ℝ) (hx : 0 < x) (hv : 0 < v)
    (eDx : Dx = 3 / (2 * (1 + x ^ 2)) - (1 + v) * (1 - x * arctan (1 / x))) :
    (1 - 2 * v) * (1 + 1 + 1 ^ 2) / (3 * (1 + x ^ 2) * (1 + 1)) + 1 ^ 3 / (x ^ 2 + 1 ^ 2) + 1 * ((1 - v) * x ^ 2 / (1 + x ^ 2) + (1 + v) * (x * arctan (1 / x)) - 2) - (-1 ^ 3) / (x ^ 2 + 1 ^ 2) = Dx := by
  subst eDx
  field_simp
  ring

end HertzContactOfASphereWith
